import Mathlib

/-!
# Steady-state pressure of H atoms in the H₂ + Br₂ chain

In the chain reaction of H₂ with Br₂, H atoms are made and consumed only by step 1, Br + H₂ ⇌ HBr + H, and step 2, H + Br₂ ⇌ HBr + Br. The gases are ideal, the temperature is fixed, and rates follow mass action in partial pressures.

The forward and backward rate constants are q1 and q1r for step 1, q2 and q2r for step 2. The partial pressures are b (Br), g (H₂), d (HBr), m (Br₂) and x (H, any positive value). Us and Ls are the H pressures at which step 1 and step 2, respectively, would be at equilibrium. The ratio rs = q2·m/(q1r·d) compares the forward rate of H through step 2 with its return through step 1, and hs = (Us + rs·Ls)/(1 + rs) is the steady-state H pressure. The letters u, w and r stand for Us, Ls and rs as independent variables.
-/

open Real

namespace SteadyStatePressureOfHAtoms

/-- The net forward rate of step 1 equals q1r·d times the difference between Us and the H pressure x. -/
theorem net_rate_step_one_eq_return_coefficient_mul_pressure_gap (q1 q1r b g d x Us : ℝ) (hq1 : 0 < q1) (hq1r : 0 < q1r) (hb : 0 < b) (hg : 0 < g)
    (hd : 0 < d) (hx : 0 < x) (eUs : Us = q1 / q1r * b * g / d) :
    q1 * b * g - q1r * d * x = q1r * d * (Us - x) := by
  subst eUs
  field_simp

/-- The net forward rate of step 2 equals q2·m times the difference between the H pressure x and Ls. -/
theorem net_rate_step_two_eq_forward_coefficient_mul_pressure_gap (q2 q2r b d m x Ls : ℝ) (hq2 : 0 < q2) (hq2r : 0 < q2r) (hb : 0 < b) (hd : 0 < d)
    (hm : 0 < m) (hx : 0 < x) (eLs : Ls = d * b / (q2 / q2r * m)) :
    q2 * x * m - q2r * d * b = q2 * m * (x - Ls) := by
  subst eLs
  field_simp

/-- The forward rate of step 1 divided by its backward rate equals Us/x. -/
theorem forward_backward_rate_ratio_step_one (q1 q1r b g d x Us : ℝ) (hq1 : 0 < q1) (hq1r : 0 < q1r) (hb : 0 < b) (hg : 0 < g)
    (hd : 0 < d) (hx : 0 < x) (eUs : Us = q1 / q1r * b * g / d) :
    q1 * b * g / (q1r * d * x) = Us / x := by
  subst eUs
  ring

/-- The forward rate of step 2 divided by its backward rate equals x/Ls. -/
theorem forward_backward_rate_ratio_step_two (q2 q2r b d m x Ls : ℝ) (hq2 : 0 < q2) (hq2r : 0 < q2r) (hb : 0 < b) (hd : 0 < d)
    (hm : 0 < m) (hx : 0 < x) (eLs : Ls = d * b / (q2 / q2r * m)) :
    q2 * x * m / (q2r * d * b) = x / Ls := by
  subst eLs
  field_simp

end SteadyStatePressureOfHAtoms
